import Mathlib

/-!
# Readsorption in the rinsing of wafers in a well-mixed tank

Wafers of wetted area A0 stand in a well-mixed liquid volume V0, flushed by clean water at flow Q0. A contaminant has surface coverage sg and dissolved concentration cc; tt is time. Kinetics are linear with constant coefficients: desorption flux kd0·sg, adsorption flux ka0·cc. The balances are d(sg)/d(tt) = −kd0·sg + ka0·cc and V0·d(cc)/d(tt) = A0·kd0·sg − (Q0+A0·ka0)·cc. The partition coefficient is K = ka0/kd0, the readsorption number bb = A0·ka0/Q0. The quasi-steady approximation drops V0·d(cc)/d(tt), giving the decay rate k_eff = kd0/(1+bb); ff is a target for k_eff/kd0. With ee = kd0·V0/Q0, modes exp(−tt/τ) of the full balances satisfy P(y) = y² − (1+bb+ee)·y + ee = 0, where y = kd0·τ. In the last two theorems, a film with mass-transfer coefficient km and no storage separates surface and liquid; kd0 and ka0 then belong to the surface itself.
-/

open Real

namespace ReadsorptionInTheRinsingOfWafers

/-- The rates of change of the adsorbed amount and of the dissolved amount, as given by the two balances, add up to −Q0·cc, the loss through the drain. -/
theorem inventory_changes_only_by_outflow (kd0 ka0 A0 Q0 sg cc : ℝ) (hkd0 : 0 < kd0) (hka0 : 0 < ka0) (hA0 : 0 < A0) (hQ0 : 0 < Q0)
    (hsg : 0 < sg) (hcc : 0 < cc) :
    A0 * ((-kd0) * sg + ka0 * cc) + A0 * kd0 * sg - (Q0 + A0 * ka0) * cc = (-Q0) * cc := by
  ring

/-- For positive times, the relative coverage s = (K·A0 + V0·exp(−(kd0 + A0·ka0/V0)·tt))/(K·A0 + V0) satisfies ds/d(tt) = −(kd0 + ka0·A0/V0)·s + ka0·A0/V0, the surface balance for a tank without flow whose liquid starts clean. -/
theorem stagnant_coverage_satisfies_rate_equation (kd0 ka0 A0 V0 tt : ℝ) (hkd0 : 0 < kd0) (hka0 : 0 < ka0) (hA0 : 0 < A0) (hV0 : 0 < V0)
    (htt : 0 < tt) :
    deriv (fun tt ↦ (ka0 * A0 / kd0 + V0 * exp ((-(kd0 + A0 * ka0 / V0)) * tt)) / (ka0 * A0 / kd0 + V0)) tt = (-(kd0 + ka0 * A0 / V0)) * (ka0 * A0 / kd0 + V0 * exp ((-(kd0 + A0 * ka0 / V0)) * tt)) / (ka0 * A0 / kd0 + V0) + ka0 * A0 / V0 := by
  have hder : HasDerivAt (fun tt ↦ (ka0 * A0 / kd0 + V0 * exp ((-(kd0 + A0 * ka0 / V0)) * tt)) / (ka0 * A0 / kd0 + V0)) _ tt :=
    ((((hasDerivAt_id' _).const_mul (-(kd0 + A0 * ka0 / V0))).exp.const_mul V0).const_add (ka0 * A0 / kd0)).div_const (ka0 * A0 / kd0 + V0)
  rw [hder.deriv]
  field_simp
  ring

/-- The quasi-steady concentration A0·kd0·sg/(Q0 + A0·ka0) is the fraction bb/(1 + bb) of the concentration sg/K that would be in equilibrium with the surface. -/
theorem quasi_steady_concentration_as_fraction_of_equilibrium (kd0 ka0 A0 Q0 sg : ℝ) (hkd0 : 0 < kd0) (hka0 : 0 < ka0) (hA0 : 0 < A0) (hQ0 : 0 < Q0)
    (hsg : 0 < sg) :
    A0 * kd0 * sg / (Q0 + A0 * ka0) = A0 * ka0 / Q0 / (1 + A0 * ka0 / Q0) * sg / (ka0 / kd0) := by
  field_simp

/-- With the quasi-steady concentration inserted, the right-hand side of the surface balance equals −kd0·sg/(1 + bb), the free-desorption value divided by 1 + bb. -/
theorem readsorption_slows_quasi_steady_decay (kd0 ka0 A0 Q0 sg : ℝ) (hkd0 : 0 < kd0) (hka0 : 0 < ka0) (hA0 : 0 < A0) (hQ0 : 0 < Q0)
    (hsg : 0 < sg) :
    (-kd0) * sg + ka0 * A0 * kd0 * sg / (Q0 + A0 * ka0) = (-kd0) * sg / (1 + A0 * ka0 / Q0) := by
  field_simp
  ring

/-- The quasi-steady time constant (1 + bb)/kd0 is the sum of the desorption time 1/kd0 and the time K·A0/Q0 needed to pass the volume K·A0 through the tank. -/
theorem quasi_steady_time_constant_as_sum (kd0 ka0 A0 Q0 : ℝ) (hkd0 : 0 < kd0) (hka0 : 0 < ka0) (hA0 : 0 < A0) (hQ0 : 0 < Q0) :
    (1 + A0 * ka0 / Q0) / kd0 = 1 / kd0 + ka0 / kd0 * A0 / Q0 := by
  ring

/-- At y = 1, which corresponds to the time constant of free desorption, the characteristic polynomial P takes the value −bb. -/
theorem characteristic_polynomial_at_one (bb ee : ℝ) (hbb : 0 < bb) (hee : 0 < ee) :
    1 ^ 2 - (1 + bb + ee) * 1 + ee = -bb := by
  ring

/-- At y = 1 + bb, which corresponds to the quasi-steady time constant, the characteristic polynomial P takes the value −bb·ee. -/
theorem characteristic_polynomial_at_quasi_steady_value (bb ee : ℝ) (hbb : 0 < bb) (hee : 0 < ee) :
    (1 + bb) ^ 2 - (1 + bb + ee) * (1 + bb) + ee = (-bb) * ee := by
  ring

/-- At fixed kd0, ka0 and A0, the logarithmic sensitivity of the quasi-steady decay rate to the flow, Q0·d(ln k_eff)/dQ0, equals A0·ka0/(Q0 + A0·ka0). -/
theorem flow_sensitivity_of_quasi_steady_rate (kd0 ka0 A0 Q0 : ℝ) (hkd0 : 0 < kd0) (hka0 : 0 < ka0) (hA0 : 0 < A0) (hQ0 : 0 < Q0) :
    Q0 * deriv (fun Q0 ↦ log (kd0 / (1 + A0 * ka0 / Q0))) Q0 = A0 * ka0 / (Q0 + A0 * ka0) := by
  have hder : HasDerivAt (fun Q0 ↦ log (kd0 / (1 + A0 * ka0 / Q0))) _ Q0 :=
    ((hasDerivAt_const _ kd0).fun_div (((hasDerivAt_const _ (A0 * ka0)).fun_div (hasDerivAt_id' _) (by positivity)).const_add 1) (by positivity)).log (by positivity)
  rw [hder.deriv]
  field_simp
  ring

/-- For positive ff ≠ 1, inserting Q0 = ff·A0·ka0/(1 − ff) into the quasi-steady decay rate gives ff·kd0. -/
theorem flow_for_given_fraction_of_desorption_rate (kd0 ka0 A0 ff : ℝ) (hkd0 : 0 < kd0) (hka0 : 0 < ka0) (hA0 : 0 < A0) (hff : 0 < ff)
    (hne : 1 + A0 * ka0 / (ff * A0 * ka0 / (1 - ff)) ≠ 0)
    (hne1 : ff * A0 * ka0 / (1 - ff) ≠ 0) (hne2 : 1 - ff ≠ 0) :
    kd0 / (1 + A0 * ka0 / (ff * A0 * ka0 / (1 - ff))) = ff * kd0 := by
  field_simp
  ring

/-- The quasi-steady rinse time and water consumption, each divided by its lower limit, are 1 + bb and 1 + 1/bb. The product of these two factors equals 2 + bb + 1/bb. -/
theorem product_of_relative_rinse_time_and_water_use (bb : ℝ) (hbb : 0 < bb) :
    (1 + bb) * (1 + 1 / bb) = 2 + bb + 1 / bb := by
  field_simp
  ring

/-- With the concentration c_s = (kd0·sg + km·cc)/(ka0 + km) at the surface, the net desorption flux kd0·sg − ka0·c_s equals the flux km·(c_s − cc) through the film. -/
theorem surface_concentration_balances_film_flux (kd0 ka0 sg cc km : ℝ) (hkd0 : 0 < kd0) (hka0 : 0 < ka0) (hsg : 0 < sg) (hcc : 0 < cc)
    (hkm : 0 < km) :
    kd0 * sg - ka0 * (kd0 * sg + km * cc) / (ka0 + km) = km * ((kd0 * sg + km * cc) / (ka0 + km) - cc) := by
  field_simp
  ring

/-- With c_s = (kd0·sg + km·cc)/(ka0 + km), the film flux km·(c_s − cc) equals (kd0·sg − ka0·cc)/(1 + ka0/km). This is the net flux without a film, with both kinetic constants divided by 1 + ka0/km. -/
theorem film_divides_both_rate_constants_by_same_factor (kd0 ka0 sg cc km : ℝ) (hkd0 : 0 < kd0) (hka0 : 0 < ka0) (hsg : 0 < sg) (hcc : 0 < cc)
    (hkm : 0 < km) :
    km * ((kd0 * sg + km * cc) / (ka0 + km) - cc) = (kd0 * sg - ka0 * cc) / (1 + ka0 / km) := by
  field_simp
  ring

end ReadsorptionInTheRinsingOfWafers
